import Mathlib

/-!
# Hertz load and trailing-edge tension under a sliding spherical tip

A spherical tip of radius RR slides over a wafer; both are isotropic and linearly elastic. The pressure p is Hertzian with peak pp, the contact radius a = π·pp·RR/(2·Ee) is much smaller than RR, and Ee is the contact modulus E*. The friction traction μp is assumed to leave p unchanged. The wafer's Poisson ratio is nn.

The surface tension at the trailing edge, meaning tensile stress along the track, is S·pp, where S = (1 − 2·nn)/3 + πμ(4 + nn)/8 combines Hertz's rim stress and Cerruti's friction stress. In the theorem on S, x is the friction coefficient μ.

Beneath the edge, treated as straight, Flamant's line-load solution gives the drop in tensile stress as an integral over the contact. In the theorem on its kernel, x is the distance inside the edge divided by the depth.
-/

open Real

namespace HertzLoadAndTrailingEdgeTension

/-- With the contact radius a = π·pp·RR/(2·Ee), the normal load (2/3)π·a²·pp equals π³·RR²·pp³/(6·Ee²). -/
theorem hertz_load_in_terms_of_peak_pressure (pp RR Ee : ℝ) (hpp : 0 < pp) (hRR : 0 < RR) (hEe : 0 < Ee) :
    2 * π * (π * pp * RR / (2 * Ee)) ^ 2 * pp / 3 = π ^ 3 * RR ^ 2 * pp ^ 3 / (6 * Ee ^ 2) := by
  ring

/-- With the contact radius a = π·pp·RR/(2·Ee), the expression 4·Ee·a³/(3·RR) equals the same load, π³·RR²·pp³/(6·Ee²). -/
theorem cubic_contact_radius_form_gives_same_load (pp RR Ee : ℝ) (hpp : 0 < pp) (hRR : 0 < RR) (hEe : 0 < Ee) :
    4 * Ee * (π * pp * RR / (2 * Ee)) ^ 3 / (3 * RR) = π ^ 3 * RR ^ 2 * pp ^ 3 / (6 * Ee ^ 2) := by
  field_simp
  ring

/-- For friction coefficient x, the trailing-edge stress factor S can be written as A + B·nn, with A = 1/3 + πx/2 and B = πx/8 − 2/3. -/
theorem trailing_edge_stress_factor_affine_in_poisson_ratio (x nn : ℝ) (hx : 0 < x) (hnn : 0 < nn) :
    (1 - 2 * nn) / 3 + π * x * (4 + nn) / 8 = 1 / 3 + π * x / 2 + (π * x / 8 - 2 / 3) * nn := by
  ring

/-- For a scaled distance x > 0, the kernel 1/x − x³/(x² + 1)², which multiplies (2/π)μp in the integral for the drop in tensile stress, equals (1 + 2x²)/(x(x² + 1)²). -/
theorem friction_kernel_of_stress_drop_as_single_fraction (x : ℝ) (hx : 0 < x) :
    1 / x - x ^ 3 / (x ^ 2 + 1) ^ 2 = (1 + 2 * x ^ 2) / (x * (x ^ 2 + 1) ^ 2) := by
  field_simp
  ring

end HertzLoadAndTrailingEdgeTension
